import Mathlib

/-!
# Discharge of a capacitor through a spark with Rompe-Weizel resistance

A charged electrode of capacitance C discharges to ground through a spark of length d in a gas at pressure p. The spark has the Rompe-Weizel resistance R = d/√(2(a/p)J), where a is the spark constant and J is the integral of the squared current from −∞ to the time t. There is no inductance, other resistance or recharging, and a, p, d and C stay constant.

V0 is the initial voltage, approached as t → −∞. The voltage at time t is Vt = V0/√(1 + exp(k·t)) with the rate k = a·V0²/(p·d²), so t = 0 is the moment when Vt² = V0²/2. The current it is −C times the time derivative of the voltage. Equating the energy released by the capacitor with that absorbed by the spark gives J = a·C²·(V0² − Vt²)²/(8·p·d²).
-/

open Real

namespace DischargeOfACapacitorThroughA

/-- The time derivative of J, in the form given by the energy balance, is the square of the discharge current. -/
theorem deriv_action_integral_eq_current_sq (a p d C V0 t it : ℝ) (ha : 0 < a) (hp : 0 < p) (hd : 0 < d) (hC : 0 < C) (hV0 : 0 < V0)
    (eit : it = (-C) * deriv (fun t ↦ V0 / √(1 + exp (a * V0 ^ 2 / (p * d ^ 2) * t))) t) :
    deriv (fun t ↦ a * C ^ 2 * (V0 ^ 2 - (V0 / √(1 + exp (a * V0 ^ 2 / (p * d ^ 2) * t))) ^ 2) ^ 2 / (8 * p * d ^ 2)) t = it ^ 2 := by
  subst eit
  have hder1 : HasDerivAt (fun t ↦ a * C ^ 2 * (V0 ^ 2 - (V0 / √(1 + exp (a * V0 ^ 2 / (p * d ^ 2) * t))) ^ 2) ^ 2 / (8 * p * d ^ 2)) _ t :=
    ((((((hasDerivAt_const _ V0).fun_div ((((hasDerivAt_id' _).const_mul (a * V0 ^ 2 / (p * d ^ 2))).exp.const_add 1).sqrt (by positivity)) (by positivity)).fun_pow 2).const_sub (V0 ^ 2)).fun_pow 2).const_mul (a * C ^ 2)).div_const (8 * p * d ^ 2)
  have hder2 : HasDerivAt (fun t ↦ V0 / √(1 + exp (a * V0 ^ 2 / (p * d ^ 2) * t))) _ t :=
    (hasDerivAt_const _ V0).fun_div ((((hasDerivAt_id' _).const_mul (a * V0 ^ 2 / (p * d ^ 2))).exp.const_add 1).sqrt (by positivity)) (by positivity)
  rw [hder1.deriv, hder2.deriv]
  grind

/-- The discharge current at time t equals a·C·Vt·(V0² − Vt²)/(2·p·d²), where Vt is the voltage at that time. -/
theorem current_eq_function_of_voltage (a p d C V0 t k Vt it : ℝ) (ha : 0 < a) (hp : 0 < p) (hd : 0 < d) (hC : 0 < C)
    (hV0 : 0 < V0) (ek : k = a * V0 ^ 2 / (p * d ^ 2)) (eVt : Vt = V0 / √(1 + exp (k * t)))
    (eit : it = (-C) * deriv (fun t ↦ V0 / √(1 + exp (a * V0 ^ 2 / (p * d ^ 2) * t))) t) :
    it = a * C * Vt * (V0 ^ 2 - Vt ^ 2) / (2 * p * d ^ 2) := by
  subst eit eVt ek
  have hder : HasDerivAt (fun t ↦ V0 / √(1 + exp (a * V0 ^ 2 / (p * d ^ 2) * t))) _ t :=
    (hasDerivAt_const _ V0).fun_div ((((hasDerivAt_id' _).const_mul (a * V0 ^ 2 / (p * d ^ 2))).exp.const_add 1).sqrt (by positivity)) (by positivity)
  rw [hder.deriv]
  field_simp
  rw [Real.sq_sqrt (by positivity)]
  ring

/-- The square of the voltage obeys a logistic law: its time derivative is −k·Vt²·(1 − Vt²/V0²). -/
theorem voltage_sq_satisfies_logistic_law (a p d V0 t k Vt : ℝ) (ha : 0 < a) (hp : 0 < p) (hd : 0 < d) (hV0 : 0 < V0)
    (ek : k = a * V0 ^ 2 / (p * d ^ 2)) (eVt : Vt = V0 / √(1 + exp (k * t))) :
    deriv (fun t ↦ (V0 / √(1 + exp (a * V0 ^ 2 / (p * d ^ 2) * t))) ^ 2) t = (-k) * Vt ^ 2 * (1 - Vt ^ 2 / V0 ^ 2) := by
  subst eVt ek
  have hder : HasDerivAt (fun t ↦ (V0 / √(1 + exp (a * V0 ^ 2 / (p * d ^ 2) * t))) ^ 2) _ t :=
    ((hasDerivAt_const _ V0).fun_div ((((hasDerivAt_id' _).const_mul (a * V0 ^ 2 / (p * d ^ 2))).exp.const_add 1).sqrt (by positivity)) (by positivity)).fun_pow 2
  rw [hder.deriv]
  grind

end DischargeOfACapacitorThroughA
